import Mathlib

/-!
# Electron–N₂ rotational excitation in a δ-shell model: reference solutions and T-matrix denominator

An electron scatters off N₂, modelled as a rigid rotor. A δ-shell of radius a acts on the p wave alone, coupling rotational channels N=0 and N=2. Its dimensionless strengths are ga=γΣ (orbital along the axis) and gb=γΠ (perpendicular). S00 and S22 are the diagonal elements of the channel coupling matrix Γ.

In a channel of wave number k, x=ka, and x*1 is kr at r=a. With p(x) = sin(x)/x − cos(x), q(x) = cos(x)/x + sin(x), A=p(x)/√x and c=p(x)q(x)/x, the reference radial solutions are f = p(kr)/(A√k) and g = A·q(kr)/√k − c·f.

za and zb stand for z=c+iA² in channels 0 and 2, complex in the model but positive reals here. Dsym is the T-matrix denominator det(1 − diag(za,zb)Γ), and Qsym abbreviates (2/3)·ga/(1−za·ga) + (1/3)·gb/(1−za·gb).
-/

open Real

namespace ElectronNRotationalExcitationInA

/-- For x > 0 and A ≠ 0, the regular reference solution satisfies f(a)/√a = 1 at the shell. -/
theorem reference_solution_f_normalized_at_shell (x : ℝ) (hx : 0 < x) (hne : √x * ((sin x / x - cos x) / √x) ≠ 0) :
    (sin (x * 1) / (x * 1) - cos (x * 1)) / (√x * ((sin x / x - cos x) / √x)) = 1 := by
  grind

/-- For x > 0 and A ≠ 0, the second reference solution satisfies 1 + g(a)/√a = 1, that is, it vanishes at the shell. -/
theorem reference_solution_g_vanishes_at_shell (x : ℝ) (hx : 0 < x) (hne : √x * ((sin x / x - cos x) / √x) ≠ 0) :
    1 + ((sin x / x - cos x) / √x * (cos (x * 1) / (x * 1) + sin (x * 1)) / √x - (sin x / x - cos x) * (cos x / x + sin x) / x * ((sin (x * 1) / (x * 1) - cos (x * 1)) / (√x * ((sin x / x - cos x) / √x)))) = 1 := by
  field_simp
  rw [Real.sq_sqrt (by positivity)]
  ring

/-- Let ga, gb, za, zb be positive reals with 1 − za·ga and 1 − za·gb nonzero, and let S00 = (ga + 2gb)/3 and S22 = (2ga + gb)/3. Then the T-matrix denominator Dsym = 1 − za·S00 − zb·S22 + za·zb·ga·gb equals its adiabatic (zb = za) value (1 − za·ga)(1 − za·gb) times 1 − (zb − za)·Qsym. -/
theorem t_matrix_denominator_factorization (ga gb za zb S00 S22 Dsym Qsym : ℝ) (hga : 0 < ga) (hgb : 0 < gb) (hza : 0 < za)
    (hzb : 0 < zb) (hne : 1 - za * ga ≠ 0) (hne1 : 1 - za * gb ≠ 0)
    (eS00 : S00 = (ga + 2 * gb) / 3) (eS22 : S22 = (2 * ga + gb) / 3)
    (eDsym : Dsym = 1 - za * S00 - zb * S22 + za * zb * ga * gb)
    (eQsym : Qsym = 2 / 3 * ga / (1 - za * ga) + 1 / 3 * gb / (1 - za * gb)) :
    Dsym = (1 - za * ga) * (1 - za * gb) * (1 - (zb - za) * Qsym) := by
  subst eQsym eDsym eS22 eS00
  field_simp
  ring

end ElectronNRotationalExcitationInA
